import Mathlib

/-!
# Algebraic steps for the read-disturb voltage of a six-transistor SRAM cell

During an SRAM read, current passes from the bit line through an access transistor, the low storage node and a pull-down transistor to ground. Premises: square-law transistors with common threshold vt, no body effect or leakage; bit lines, high node and, unless lowered, word line at the supply voltage.

Here u is the overdrive (supply minus vt), kk the access strength μCₒₓW/L, bb the cell ratio (pull-down strength over access strength), and d the word-line lowering. In the current balances, v is the low node's voltage; in units of kk/2, the saturated access transistor carries (u − v)², or (u − d − v)² with lowered word line, and the triode pull-down carries bb(2uv − v²). In channel_variable_derivative, v is the channel potential; in minimum_cell_ratio_denominator, the supply voltage. A uniform channel's electrical length is its inverse strength.
-/

open Real

namespace AlgebraicStepsForTheReadDisturb

/-- The access current minus the pull-down current, in units of kk/2, equals the quadratic (1 + bb)v² − 2(1 + bb)uv + u² in the node voltage v. -/
theorem current_imbalance_as_quadratic (u bb v : ℝ) (hu : 0 < u) (hbb : 0 < bb) (hv : 0 < v) :
    (u - v) ^ 2 - bb * (2 * u * v - v ^ 2) = (1 + bb) * v ^ 2 - 2 * (1 + bb) * u * v + u ^ 2 := by
  ring

/-- The derivative of (u − v)²/2 with respect to the channel potential v is −(u − v). -/
theorem channel_variable_derivative (u v : ℝ) (hu : 0 < u) (hv : 0 < v) :
    deriv (fun v ↦ (u - v) ^ 2 / 2) v = -(u - v) := by
  have hder : HasDerivAt (fun v ↦ (u - v) ^ 2 / 2) _ v :=
    (((hasDerivAt_id' _).const_sub u).fun_pow 2).div_const 2
  rw [hder.deriv]
  ring

/-- The pull-down's electrical length 1/(bb·kk) is the fraction 1/(1 + bb) of the total electrical length of the pull-down and access channels. -/
theorem pull_down_fraction_of_electrical_length (bb kk : ℝ) (hbb : 0 < bb) (hkk : 0 < kk) :
    1 / (bb * kk) / (1 / (bb * kk) + 1 / kk) = 1 / (1 + bb) := by
  field_simp

/-- For supply voltage v, the difference (v − vt)² − (v − 2vt)² equals vt(2v − 3vt), the denominator in the minimum cell ratio that keeps the low node at or below threshold when v > 2vt. -/
theorem minimum_cell_ratio_denominator (v vt : ℝ) (hv : 0 < v) (hvt : 0 < vt) :
    (v - vt) ^ 2 - (v - 2 * vt) ^ 2 = vt * (2 * v - 3 * vt) := by
  ring

/-- With the word line lowered by d, the access current minus the pull-down current, in units of kk/2, equals (1 + bb)v² − 2((1 + bb)u − d)v + (u − d)², where v is the node voltage. -/
theorem lowered_word_line_imbalance_as_quadratic (u bb v d : ℝ) (hu : 0 < u) (hbb : 0 < bb) (hv : 0 < v) (hd : 0 < d) :
    (u - d - v) ^ 2 - bb * (2 * u * v - v ^ 2) = (1 + bb) * v ^ 2 - 2 * ((1 + bb) * u - d) * v + (u - d) ^ 2 := by
  ring

/-- At the node voltage u − d, where the access transistor turns off, the current-balance quadratic for the lowered word line takes the value −bb(u − d)(u + d). -/
theorem lowered_word_line_quadratic_at_access_cutoff (u bb d : ℝ) (hu : 0 < u) (hbb : 0 < bb) (hd : 0 < d) :
    (1 + bb) * (u - d) ^ 2 - 2 * ((1 + bb) * u - d) * (u - d) + (u - d) ^ 2 = (-bb) * (u - d) * (u + d) := by
  ring

/-- One quarter of the discriminant of the current-balance quadratic for the lowered word line equals bb((1 + bb)u² − d²). -/
theorem lowered_word_line_quarter_discriminant (u bb d : ℝ) (hu : 0 < u) (hbb : 0 < bb) (hd : 0 < d) :
    ((1 + bb) * u - d) ^ 2 - (1 + bb) * (u - d) ^ 2 = bb * ((1 + bb) * u ^ 2 - d ^ 2) := by
  ring

end AlgebraicStepsForTheReadDisturb
